import Mathlib

/-!
# Middle charge state of a negative-U defect

Non-interacting defects on fixed sites exchange electrons with a reservoir in thermal equilibrium. Each defect has charge state 0, + or ++, with relaxed energy E(q) and g_q microstates of that energy. Lattice vibrations weight all three states equally. The energy U = E(0) + E(++) − 2E(+) is negative.

`tau` is the thermal energy kT, `uu` is |U|, and `gg` is g₊/√(g₀g₊₊); `uu` and `gg` do not depend on temperature. Both `rr` and `rt` stand for gg·exp(−uu/(2·tau)). `x` is (E_F − E_F*)/kT, where E_F is the Fermi level and E_F* its value at equal populations of 0 and ++. The share of defects in state + is rr/(rr + 2 cosh x), and its largest value, at x = 0, is rt/(2 + rt).
-/

open Real

namespace MiddleChargeStateOfANegative

/-- The derivative of the share of defects in state + with respect to the reduced Fermi level x is −2·rr·sinh x/(rr + 2 cosh x)². -/
theorem deriv_middle_share_wrt_reduced_fermi_level (rr x : ℝ) (hrr : 0 < rr) :
    deriv (fun x ↦ rr / (rr + 2 * cosh x)) x = (-2) * rr * sinh x / (rr + 2 * cosh x) ^ 2 := by
  have hder : HasDerivAt (fun x ↦ rr / (rr + 2 * cosh x)) _ x :=
    (hasDerivAt_const _ rr).fun_div (((hasDerivAt_id' _).cosh.const_mul 2).const_add rr) (by positivity)
  rw [hder.deriv]
  ring

/-- The derivative of the largest share of state + with respect to the thermal energy tau, at fixed uu and gg, is rt·uu/((2 + rt)²·tau²). -/
theorem deriv_largest_middle_share_wrt_thermal_energy (tau uu gg rt : ℝ) (htau : 0 < tau) (huu : 0 < uu) (hgg : 0 < gg)
    (ert : rt = gg * exp ((-uu) / (2 * tau))) :
    deriv (fun tau ↦ gg * exp ((-uu) / (2 * tau)) / (2 + gg * exp ((-uu) / (2 * tau)))) tau = rt * uu / ((2 + rt) ^ 2 * tau ^ 2) := by
  subst ert
  have hder : HasDerivAt (fun tau ↦ gg * exp ((-uu) / (2 * tau)) / (2 + gg * exp ((-uu) / (2 * tau)))) _ tau :=
    (((hasDerivAt_const _ (-uu)).fun_div ((hasDerivAt_id' _).const_mul 2) (by positivity)).exp.const_mul gg).fun_div ((((hasDerivAt_const _ (-uu)).fun_div ((hasDerivAt_id' _).const_mul 2) (by positivity)).exp.const_mul gg).const_add 2) (by positivity)
  rw [hder.deriv]
  field_simp
  ring

end MiddleChargeStateOfANegative
